import Mathlib

/-!
# Size consistency of fixed-weight and Aitken basis-set extrapolations

Energies E₃, E₄, E₅ at basis-set cardinal numbers X = 3, 4, 5 have last increment d = E₄ − E₅ and drop between increments u = E₃ − 2E₄ + E₅. They are extrapolated by the Aitken rule T[E] = E₅ − d²/u or by a rule with fixed weights w3, w4, w5. Noninteracting fragments A and B have energies a3, a4, a5 and b3, b4, b5, assumed to add in each basis. Their increments are dA, dB and their drops uA, uB, so A+B has increment dA + dB and drop uA + uB. A single-exponential sequence is E_X = e0 + t·q^(X−5), with amplitude t, ratio q and constant term e0, the basis-set limit when 0 < q < 1. In the scaling theorem, e0 instead denotes the energy of A at X = 5, and k multiplies all its energies.
-/

open Real

namespace SizeConsistencyOfFixedWeightAnd

/-- For a single-exponential sequence with positive e0, t and q, the last increment E₄ − E₅ equals t(1 − q)/q. -/
theorem single_exponential_last_increment (t e0 q : ℝ) (ht : 0 < t) (he0 : 0 < e0) (hq : 0 < q) :
    e0 + t / q - (e0 + t) = t * (1 - q) / q := by
  field_simp
  ring

/-- For a single-exponential sequence with positive e0, t and q, the drop between increments E₃ − 2E₄ + E₅ equals t(1 − q)²/q². -/
theorem single_exponential_drop_between_increments (t e0 q : ℝ) (ht : 0 < t) (he0 : 0 < e0) (hq : 0 < q) :
    e0 + t / q ^ 2 - 2 * (e0 + t / q) + (e0 + t) = t * (1 - q) ^ 2 / q ^ 2 := by
  field_simp
  ring

/-- For a single-exponential sequence with positive e0, t and q and nonzero drop u, the Aitken value E₅ − d²/u equals the constant term e0. -/
theorem aitken_exact_for_single_exponential (t e0 q : ℝ) (ht : 0 < t) (he0 : 0 < e0) (hq : 0 < q)
    (hne : t / q ^ 2 - 2 * t / q + t ≠ 0) :
    e0 + t - (t / q - t) ^ 2 / (t / q ^ 2 - 2 * t / q + t) = e0 := by
  grind

/-- For a single-exponential sequence with positive t and q, q ≠ 1 and nonzero drop u, the ratio d/u equals q/(1 − q). -/
theorem single_exponential_increment_to_drop_ratio (t q : ℝ) (ht : 0 < t) (hq : 0 < q) (hne : t / q ^ 2 - 2 * t / q + t ≠ 0)
    (hne1 : 1 - q ≠ 0) :
    (t / q - t) / (t / q ^ 2 - 2 * t / q + t) = q / (1 - q) := by
  grind

/-- A fixed-weight rule applied to the summed energies of two fragments gives the sum of its values for the separate fragments. -/
theorem fixed_weight_rule_is_additive (a3 a4 a5 b3 b4 b5 w3 w4 w5 : ℝ) :
    w3 * (a3 + b3) + w4 * (a4 + b4) + w5 * (a5 + b5) = w3 * a3 + w4 * a4 + w5 * a5 + (w3 * b3 + w4 * b4 + w5 * b5) := by
  ring

/-- Multiplying the energy e0 at X = 5, the increment dA and the drop uA, all positive, by a factor k > 0 multiplies the Aitken value e0 − dA²/uA by k. -/
theorem aitken_value_scales_with_energies (dA uA k e0 : ℝ) (hdA : 0 < dA) (huA : 0 < uA) (hk : 0 < k) (he0 : 0 < e0) :
    k * e0 - (k * dA) ^ 2 / (k * uA) = k * (e0 - dA ^ 2 / uA) := by
  field_simp

/-- For positive increments and drops, the numerator of the additivity defect T[A+B] − T[A] − T[B] over the common denominator uA·uB·(uA + uB) equals (dA·uB − dB·uA)². -/
theorem aitken_defect_numerator_is_square (dA dB uA uB : ℝ) (hdA : 0 < dA) (hdB : 0 < dB) (huA : 0 < uA) (huB : 0 < uB) :
    (dA ^ 2 * uB + dB ^ 2 * uA) * (uA + uB) - (dA + dB) ^ 2 * uA * uB = (dA * uB - dB * uA) ^ 2 := by
  ring

/-- For positive increments and drops, the additivity defect T[A+B] − T[A] − T[B], written as dA²/uA + dB²/uB − (dA + dB)²/(uA + uB), equals (dA·uB − dB·uA)²/(uA·uB·(uA + uB)). -/
theorem aitken_additivity_defect_closed_form (dA dB uA uB : ℝ) (hdA : 0 < dA) (hdB : 0 < dB) (huA : 0 < uA) (huB : 0 < uB) :
    dA ^ 2 / uA + dB ^ 2 / uB - (dA + dB) ^ 2 / (uA + uB) = (dA * uB - dB * uA) ^ 2 / (uA * uB * (uA + uB)) := by
  field_simp
  ring

end SizeConsistencyOfFixedWeightAnd
